import Mathlib

/-!
# Depolarising field and critical thickness of a ferroelectric film between imperfectly screening electrodes

A uniformly polarised ferroelectric film of thickness d lies between two identical, short-circuited metal electrodes. P is its switchable polarisation, Ef the field in it and D the electric displacement, all along the film normal. In equilibrium D = e0·eb·Ef + P, with e0 the vacuum permittivity and eb the relative background permittivity. L is the effective screening length of each electrode: each face contributes a potential drop L·D/e0 and a stored energy L·D²/(2·e0) per area. The Landau free-energy density of the film is −a·P²/2 + b·P⁴/4, with a and b positive. A is the amount by which the depolarising field raises the Landau coefficient −a, and dcs, where positive, is the critical thickness for the uniform polar state. G is the free energy of film and electrodes per film volume, and K is its second derivative with respect to D.
-/

open Real

namespace DepolarisingFieldAndCriticalThicknessOf

/-- The field Ef = −P/(e0·(eb + d/(2L))) satisfies the short-circuit condition: Ef·d equals −2·L/e0 times the displacement e0·eb·Ef + P. -/
theorem depolarising_field_satisfies_short_circuit_condition (e0 eb d L P Ef : ℝ) (he0 : 0 < e0) (heb : 0 < eb) (hd : 0 < d) (hL : 0 < L) (hP : 0 < P)
    (eEf : Ef = (-P) / (e0 * (eb + d / (2 * L)))) :
    Ef * d = (-2) * L * (e0 * eb * Ef + P) / e0 := by
  subst eEf
  field_simp
  ring

/-- At the thickness dcs = 2L·(1/(e0·a) − eb), the depolarising coefficient 2L/(e0·(d + 2L·eb)) equals a, the magnitude of the Landau coefficient. -/
theorem depolarising_coefficient_at_critical_thickness (e0 eb L a dcs : ℝ) (he0 : 0 < e0) (heb : 0 < eb) (hL : 0 < L) (ha : 0 < a)
    (hne : e0 * (dcs + 2 * L * eb) ≠ 0) (edcs : dcs = 2 * L * (1 / (e0 * a) - eb)) :
    2 * L / (e0 * (dcs + 2 * L * eb)) = a := by
  subst edcs
  field_simp
  ring

/-- The expression (a − A)/b, which where positive is the squared polarisation of the polar state, equals a/b times (d − dcs)/(d + 2L·eb). -/
theorem squared_polarisation_in_terms_of_critical_thickness (e0 eb d L a b A dcs : ℝ) (he0 : 0 < e0) (heb : 0 < eb) (hd : 0 < d) (hL : 0 < L)
    (ha : 0 < a) (hb : 0 < b) (eA : A = 2 * L / (e0 * (d + 2 * L * eb)))
    (edcs : dcs = 2 * L * (1 / (e0 * a) - eb)) :
    (a - A) / b = a / b * (d - dcs) / (d + 2 * L * eb) := by
  subst edcs eA
  field_simp
  ring

/-- The free energy G equals a Landau polynomial in P with quadratic coefficient A − a, plus K/2 times the squared deviation of D from P·d/(d + 2L·eb). -/
theorem free_energy_completed_square_in_displacement (e0 eb d L P D a b A G K : ℝ) (he0 : 0 < e0) (heb : 0 < eb) (hd : 0 < d) (hL : 0 < L)
    (hP : 0 < P) (hD : 0 < D) (ha : 0 < a) (hb : 0 < b)
    (eA : A = 2 * L / (e0 * (d + 2 * L * eb)))
    (eG : G = (-a) * P ^ 2 / 2 + b * P ^ 4 / 4 + (D - P) ^ 2 / (2 * e0 * eb) + L * D ^ 2 / (e0 * d))
    (eK : K = 1 / (e0 * eb) + 2 * L / (e0 * d)) :
    G = (A - a) * P ^ 2 / 2 + b * P ^ 4 / 4 + K / 2 * (D - P * d / (d + 2 * L * eb)) ^ 2 := by
  subst eK eG eA
  field_simp
  ring

end DepolarisingFieldAndCriticalThicknessOf
